import Mathlib

/-!
# Friction on an atom in an electron gas: displaced Fermi sphere, screening and energy loss

An atom moves at speed v through a zero-temperature electron gas (electron mass m, Fermi wave number kf). In its frame, occupied incident waves, of wave number k, fill a Fermi sphere displaced by q = mv/ħ; mcut is the limiting cosine between wave vector and velocity, and s = (k−kf)/q.

The atom's spherical potential has Fermi-level phase shifts δₗ. Screening requires the Friedel sum (2/π)Σ(2l+1)δₗ to equal al, the nuclear charge number. The friction coefficient η is proportional to G = Σ(l+1)sin²(δₗ−δₗ₊₁). In a model where channels fill one at a time, 2p filling (4≤al≤10) means δ₀ = 2π, δ₁ = π(al−4)/6, and all others zero.

Under friction alone, with constant η, an atom of mass M and initial speed v₀ has speed v₀(1−tt) after a path d<λ, where λ = Mv₀/η and tt = d/λ.
-/

open Real

namespace FrictionOnAnAtomInAn

/-- A wave vector of length k with direction cosine mcut = (kf² − k² − q²)/(2kq) satisfies the equation of the displaced Fermi surface, k² + 2kq·mcut + q² = kf². -/
theorem cutoff_cosine_lies_on_displaced_fermi_sphere (k q kf mcut : ℝ) (hk : 0 < k) (hq : 0 < q) (hkf : 0 < kf)
    (emcut : mcut = (kf ^ 2 - k ^ 2 - q ^ 2) / (2 * k * q)) :
    k ^ 2 + 2 * k * q * mcut + q ^ 2 = kf ^ 2 := by
  subst emcut
  field_simp
  ring

/-- With k = kf + qs, the limiting cosine (kf² − k² − q²)/(2kq) becomes −(2kf·s + q(1 + s²))/(2(kf + qs)). -/
theorem cutoff_cosine_in_shell_variable (q kf s : ℝ) (hq : 0 < q) (hkf : 0 < kf) (hne : 2 * (kf + q * s) * q ≠ 0)
    (hne1 : 2 * (kf + q * s) ≠ 0) :
    (kf ^ 2 - (kf + q * s) ^ 2 - q ^ 2) / (2 * (kf + q * s) * q) = (-(2 * kf * s + q * (1 + s ^ 2))) / (2 * (kf + q * s)) := by
  field_simp
  ring

/-- For the model phase shifts δ₀ = 2π and δ₁ = π(al − 4)/6, the Friedel sum (2/π)(δ₀ + 3δ₁) equals the nuclear charge number al. -/
theorem friedel_sum_equals_nuclear_charge_for_2p_filling (al : ℝ) :
    2 / π * (2 * π + 3 * π * (al - 4) / 6) = al := by
  field_simp
  ring

/-- For the model phase shifts δ₀ = 2π and δ₁ = π(al − 4)/6, the friction sum G = sin²(δ₀ − δ₁) + 2sin²δ₁ equals 3sin²(π(al − 4)/6). -/
theorem friction_sum_for_2p_filling (al : ℝ) :
    (sin (2 * π - π * (al - 4) / 6)) ^ 2 + 2 * (sin (π * (al - 4) / 6)) ^ 2 = 3 * (sin (π * (al - 4) / (2 * 3))) ^ 2 := by
  simp
  ring

/-- The fraction of kinetic energy lost over the path, 1 − (1 − tt)², equals tt(2 − tt). -/
theorem fractional_energy_loss_factorized (tt : ℝ) (htt : 0 < tt) :
    1 - (1 - tt) ^ 2 = tt * (2 - tt) := by
  ring

end FrictionOnAnAtomInAn
